import Mathlib

/-!
# Crossover width for the resistivities of two metals in narrow lines

Electrons in a line of width w and fixed aspect ratio a form a rigidly, uniformly shifted Fermi sphere, losing momentum in the bulk and at walls with specular fraction p < 1. This model's resistivity, taken as given, is ρ = ρ₀ + cP/w, with bulk resistivity ρ₀, mean free path λ, P = ρ₀λ and c = (3/8)(1 − p)(1 + 1/a).

Here ms is the effective mass, ee the elementary charge, kF the Fermi wave number and hb is ħ. Copper and another metal M have bulk resistivities r0 and r1 and products P0 and P1, respectively. They share the constant c, called cs, or have their own, c0 and c1. Further, lam is copper's mean free path, rr = r1/r0, ss = P1/P0 and x = cs·lam/w. All these symbols are positive.
-/

open Real

namespace CrossoverWidthForTheResistivitiesOf

/-- With Fermi speed v_F = hb·kF/ms and electron density n = kF³/(3π²), the product P = ms·v_F/(n·ee²) equals 3π²·hb/(ee²·kF²). -/
theorem resistivity_path_product_from_fermi_wave_number (ms ee kF hb : ℝ) (hms : 0 < ms) (hee : 0 < ee) (hkF : 0 < kF) (hhb : 0 < hb) :
    ms * (hb * kF / ms) / (kF ^ 3 / (3 * π ^ 2) * ee ^ 2) = 3 * π ^ 2 * hb / (ee ^ 2 * kF ^ 2) := by
  field_simp

/-- For different bulk resistivities, the resistivity expressions of M and copper are equal at w* = cs·(P0 − P1)/(r1 − r0), provided w* is nonzero. -/
theorem resistivities_equal_at_crossover_width (r0 r1 P0 P1 cs : ℝ) (hr0 : 0 < r0) (hr1 : 0 < r1) (hP0 : 0 < P0) (hP1 : 0 < P1)
    (hcs : 0 < cs) (hne : cs * (P0 - P1) / (r1 - r0) ≠ 0) (hne1 : r1 - r0 ≠ 0) :
    r1 + cs * P1 / (cs * (P0 - P1) / (r1 - r0)) = r0 + cs * P0 / (cs * (P0 - P1) / (r1 - r0)) := by
  grind

/-- For r1 ≠ r0, the resistivity of M minus that of copper at width w is (r1 − r0)(1 − w*/w), where w* = cs·(P0 − P1)/(r1 − r0). -/
theorem resistivity_difference_in_terms_of_crossover_width (w r0 r1 P0 P1 cs : ℝ) (hw : 0 < w) (hr0 : 0 < r0) (hr1 : 0 < r1) (hP0 : 0 < P0)
    (hP1 : 0 < P1) (hcs : 0 < cs) (hne : r1 - r0 ≠ 0) :
    r1 + cs * P1 / w - (r0 + cs * P0 / w) = (r1 - r0) * (1 - cs * (P0 - P1) / (r1 - r0) / w) := by
  field_simp
  ring

/-- At width w, the ratio of the resistivity of M to that of copper is ss + (rr − ss)/(1 + cs·lam/w). -/
theorem resistivity_ratio_in_scaled_form (lam w r0 cs rr ss : ℝ) (hlam : 0 < lam) (hw : 0 < w) (hr0 : 0 < r0) (hcs : 0 < cs)
    (hrr : 0 < rr) (hss : 0 < ss) :
    (rr * r0 + cs * ss * r0 * lam / w) / (r0 + cs * r0 * lam / w) = ss + (rr - ss) / (1 + cs * lam / w) := by
  field_simp
  ring

/-- The derivative of the resistivity ratio (rr + ss·x)/(1 + x) with respect to the scaled inverse width x is −(rr − ss)/(1 + x)². -/
theorem derivative_of_resistivity_ratio_in_scaled_inverse_width (x rr ss : ℝ) (hx : 0 < x) (hrr : 0 < rr) (hss : 0 < ss) :
    deriv (fun x ↦ (rr + ss * x) / (1 + x)) x = (-(rr - ss)) / (1 + x) ^ 2 := by
  have hder : HasDerivAt (fun x ↦ (rr + ss * x) / (1 + x)) _ x :=
    (((hasDerivAt_id' _).const_mul ss).const_add rr).fun_div ((hasDerivAt_id' _).const_add 1) (by positivity)
  rw [hder.deriv]
  ring

/-- The resistivity ratio (rr + ss·x)/(1 + x) equals one at x = (rr − 1)/(1 − ss), provided ss ≠ 1 and 1 + x ≠ 0 there. -/
theorem resistivity_ratio_equals_one_at_crossover (rr ss : ℝ) (hrr : 0 < rr) (hss : 0 < ss) (hne : 1 + (rr - 1) / (1 - ss) ≠ 0)
    (hne1 : 1 - ss ≠ 0) :
    (rr + ss * ((rr - 1) / (1 - ss))) / (1 + (rr - 1) / (1 - ss)) = 1 := by
  grind

/-- For rr ≠ 1, the crossover value w* divided by copper's mean free path is cs·(1 − ss)/(rr − 1). -/
theorem crossover_width_in_units_of_copper_mean_free_path (lam r0 cs rr ss : ℝ) (hlam : 0 < lam) (hr0 : 0 < r0) (hcs : 0 < cs) (hrr : 0 < rr)
    (hss : 0 < ss) (hne : rr * r0 - r0 ≠ 0) (hne1 : rr - 1 ≠ 0) :
    cs * (r0 * lam - ss * r0 * lam) / (rr * r0 - r0) / lam = cs * (1 - ss) / (rr - 1) := by
  field_simp

/-- For rr ≠ 1 and ss ≠ 1, copper's resistivity expression at w* = lam·cs·(1 − ss)/(rr − 1) equals r0·(rr − ss)/(1 − ss), which does not contain cs. -/
theorem copper_resistivity_at_crossover_width (lam r0 cs rr ss : ℝ) (hlam : 0 < lam) (hr0 : 0 < r0) (hcs : 0 < cs) (hrr : 0 < rr)
    (hss : 0 < ss) (hne : lam * cs * (1 - ss) / (rr - 1) ≠ 0) (hne1 : rr - 1 ≠ 0)
    (hne2 : 1 - ss ≠ 0) :
    r0 + cs * r0 * lam / (lam * cs * (1 - ss) / (rr - 1)) = r0 * (rr - ss) / (1 - ss) := by
  field_simp
  ring

/-- With separate scattering constants c0 for copper and c1 for M, and r1 ≠ r0, the two resistivity expressions are equal at w* = (c0·P0 − c1·P1)/(r1 − r0), provided w* is nonzero. -/
theorem resistivities_equal_at_crossover_with_separate_wall_constants (r0 r1 P0 P1 c0 c1 : ℝ) (hr0 : 0 < r0) (hr1 : 0 < r1) (hP0 : 0 < P0) (hP1 : 0 < P1)
    (hc0 : 0 < c0) (hc1 : 0 < c1) (hne : (c0 * P0 - c1 * P1) / (r1 - r0) ≠ 0)
    (hne1 : r1 - r0 ≠ 0) :
    r1 + c1 * P1 / ((c0 * P0 - c1 * P1) / (r1 - r0)) = r0 + c0 * P0 / ((c0 * P0 - c1 * P1) / (r1 - r0)) := by
  grind

end CrossoverWidthForTheResistivitiesOf
